import Mathlib

/-!
# Storage capacitance of a pinned photodiode

A pinned photodiode stores electrons in an n layer (thickness dd, donor density nd) between two grounded p regions (acceptor density na). We assume planar abrupt junctions, uniform permittivity ep and the depletion approximation; q is the elementary charge. Charges and capacitances are per area. v is the reverse bias, vb the built-in voltage, v+vb the potential step across a junction, x the depth from it. Each junction depletes width w (ws at bias v) of the n layer and wps of its p region; rs = na/(na+nd). Ups is the step at pinch-off, where the depletion zones meet. The stored charge is Q = q·nd·(dd−2·ws), and Cs = −dQ/dv. For unequal p sides, nb, vc, rs2, ws2 are the second junction's na, vb, rs, ws. f is the filling fraction Q/(q·nd·dd) or, in the last theorem, the width asymmetry (ws−ws2)/dd.
-/

open Real

namespace StorageCapacitanceOfAPinnedPhotodiode

/-- With p-side depletion width nd·w/na and potential step q·nd·w²/(2·ep·rs), the parabolic potentials of the p side and the n side take the same value at the junction x = 0. -/
theorem potential_continuous_at_junction (q ep nd na w : ℝ) (hq : 0 < q) (hep : 0 < ep) (hnd : 0 < nd) (hna : 0 < na) (hw : 0 < w) :
    q * na * (0 + nd * w / na) ^ 2 / (2 * ep) = q * nd * w ^ 2 / (2 * ep * (na / (na + nd))) - q * nd * (w - 0) ^ 2 / (2 * ep) := by
  field_simp
  ring

/-- With p-side depletion width nd·w/na, the parabolic potentials of the p side and the n side have the same derivative with respect to x at the junction x = 0. -/
theorem potential_slope_continuous_at_junction (q ep nd na w : ℝ) (hq : 0 < q) (hep : 0 < ep) (hnd : 0 < nd) (hna : 0 < na) (hw : 0 < w) :
    deriv (fun x ↦ q * na * (x + nd * w / na) ^ 2 / (2 * ep)) 0 = deriv (fun x ↦ q * nd * w ^ 2 / (2 * ep * (na / (na + nd))) - q * nd * (w - x) ^ 2 / (2 * ep)) 0 := by
  have hder1 : HasDerivAt (fun x ↦ q * na * (x + nd * w / na) ^ 2 / (2 * ep)) _ 0 :=
    ((((hasDerivAt_id' _).add_const (nd * w / na)).fun_pow 2).const_mul (q * na)).div_const (2 * ep)
  have hder2 : HasDerivAt (fun x ↦ q * nd * w ^ 2 / (2 * ep * (na / (na + nd))) - q * nd * (w - x) ^ 2 / (2 * ep)) _ 0 :=
    (((((hasDerivAt_id' _).const_sub w).fun_pow 2).const_mul (q * nd)).div_const (2 * ep)).const_sub (q * nd * w ^ 2 / (2 * ep * (na / (na + nd))))
  rw [hder1.deriv, hder2.deriv]
  grind

/-- If wps = nd·w/na, the fraction w/(w + wps) of the depletion zone that lies in the n layer equals rs = na/(na + nd). -/
theorem depletion_fraction_in_n_layer (nd na w rs wps : ℝ) (hnd : 0 < nd) (hna : 0 < na) (hw : 0 < w)
    (ers : rs = na / (na + nd)) (ewps : wps = nd * w / na) :
    w / (w + wps) = rs := by
  subst ewps ers
  field_simp

/-- At the pinch-off width w = dd/2, the potential step q·nd·w²/(2·ep·rs) equals Ups = q·nd·dd²/(8·ep·rs). -/
theorem potential_step_at_pinch_off (q ep nd na dd rs Ups : ℝ) (hq : 0 < q) (hep : 0 < ep) (hnd : 0 < nd) (hna : 0 < na)
    (hdd : 0 < dd) (ers : rs = na / (na + nd)) (eUps : Ups = q * nd * dd ^ 2 / (8 * ep * rs)) :
    q * nd * (dd / 2) ^ 2 / (2 * ep * (na / (na + nd))) = Ups := by
  subst eUps ers
  ring

/-- For v > 0 and depletion width ws = √(2·ep·rs·(v + vb)/(q·nd)), the capacitance Cs, minus the derivative of q·nd·(dd − 2·ws) with respect to v, equals 2·ep·rs/ws. -/
theorem capacitance_from_n_side_depletion_width (q ep nd na dd vb v Cs rs ws : ℝ) (hq : 0 < q) (hep : 0 < ep) (hnd : 0 < nd)
    (hna : 0 < na) (hdd : 0 < dd) (hvb : 0 < vb) (hv : 0 < v)
    (eCs : Cs = -deriv (fun v ↦ q * nd * (dd - 2 * √(2 * ep * (na / (na + nd)) * (v + vb) / (q * nd)))) v)
    (ers : rs = na / (na + nd)) (ews : ws = √(2 * ep * rs * (v + vb) / (q * nd))) :
    Cs = 2 * ep * rs / ws := by
  subst ews ers eCs
  have hder : HasDerivAt (fun v ↦ q * nd * (dd - 2 * √(2 * ep * (na / (na + nd)) * (v + vb) / (q * nd)))) _ v :=
    (((((((hasDerivAt_id' _).add_const vb).const_mul (2 * ep * (na / (na + nd)))).div_const (q * nd)).sqrt (by positivity)).const_mul 2).const_sub dd).const_mul (q * nd)
  rw [hder.deriv]
  field_simp

/-- For v > 0, the capacitance Cs equals that of two plate capacitors in parallel, each with a gap equal to the full depletion width ws + nd·ws/na of one junction. -/
theorem capacitance_as_two_parallel_plate_capacitors (q ep nd na dd vb v Cs rs ws : ℝ) (hq : 0 < q) (hep : 0 < ep) (hnd : 0 < nd)
    (hna : 0 < na) (hdd : 0 < dd) (hvb : 0 < vb) (hv : 0 < v)
    (eCs : Cs = -deriv (fun v ↦ q * nd * (dd - 2 * √(2 * ep * (na / (na + nd)) * (v + vb) / (q * nd)))) v)
    (ers : rs = na / (na + nd)) (ews : ws = √(2 * ep * rs * (v + vb) / (q * nd))) :
    Cs = 2 * ep / (ws + nd * ws / na) := by
  subst ews ers eCs
  have hder : HasDerivAt (fun v ↦ q * nd * (dd - 2 * √(2 * ep * (na / (na + nd)) * (v + vb) / (q * nd)))) _ v :=
    (((((((hasDerivAt_id' _).add_const vb).const_mul (2 * ep * (na / (na + nd)))).div_const (q * nd)).sqrt (by positivity)).const_mul 2).const_sub dd).const_mul (q * nd)
  rw [hder.deriv]
  field_simp

/-- At filling fraction f, the voltage swing from pinch-off, Ups − Ups·(1 − f)², equals (Q/Cpin)·(1 − f/2). Here Q = q·nd·dd·f is the stored charge and Cpin = 4·ep·rs/dd is the pinch-off capacitance. -/
theorem voltage_swing_versus_stored_charge (q ep nd na dd f rs Ups : ℝ) (hq : 0 < q) (hep : 0 < ep) (hnd : 0 < nd) (hna : 0 < na)
    (hdd : 0 < dd) (hf : 0 < f) (ers : rs = na / (na + nd))
    (eUps : Ups = q * nd * dd ^ 2 / (8 * ep * rs)) :
    Ups - Ups * (1 - f) ^ 2 = q * nd * dd * f / (4 * ep * rs / dd) * (1 - f / 2) := by
  subst eUps ers
  field_simp
  ring

/-- For v > 0 and two junctions with their own acceptor densities and built-in voltages, minus the derivative of the stored charge q·nd·(dd − ws − ws2) with respect to v equals ep·(rs/ws + rs2/ws2). -/
theorem capacitance_with_unequal_p_sides (q ep nd na nb dd vb vc v rs rs2 ws ws2 : ℝ) (hq : 0 < q) (hep : 0 < ep) (hnd : 0 < nd)
    (hna : 0 < na) (hnb : 0 < nb) (hdd : 0 < dd) (hvb : 0 < vb) (hvc : 0 < vc) (hv : 0 < v)
    (ers : rs = na / (na + nd)) (ers2 : rs2 = nb / (nb + nd))
    (ews : ws = √(2 * ep * rs * (v + vb) / (q * nd)))
    (ews2 : ws2 = √(2 * ep * rs2 * (v + vc) / (q * nd))) :
    -deriv (fun v ↦ q * nd * (dd - √(2 * ep * (na / (na + nd)) * (v + vb) / (q * nd)) - √(2 * ep * (nb / (nb + nd)) * (v + vc) / (q * nd)))) v = ep * (rs / ws + rs2 / ws2) := by
  subst ews2 ews ers2 ers
  have hder : HasDerivAt (fun v ↦ q * nd * (dd - √(2 * ep * (na / (na + nd)) * (v + vb) / (q * nd)) - √(2 * ep * (nb / (nb + nd)) * (v + vc) / (q * nd)))) _ v :=
    (((((((hasDerivAt_id' _).add_const vb).const_mul (2 * ep * (na / (na + nd)))).div_const (q * nd)).sqrt (by positivity)).const_sub dd).fun_sub (((((hasDerivAt_id' _).add_const vc).const_mul (2 * ep * (nb / (nb + nd)))).div_const (q * nd)).sqrt (by positivity))).const_mul (q * nd)
  rw [hder.deriv]
  field_simp
  ring

/-- For the pinch-off widths ws = dd·(1 + f)/2 and ws2 = dd·(1 − f)/2, the capacitance ep·(1/ws + 1/ws2), in which rs and rs2 are set to 1, equals (4·ep/dd)/(1 − f²). -/
theorem pinch_off_capacitance_with_asymmetric_widths (ep dd f : ℝ) (hep : 0 < ep) (hdd : 0 < dd) (hf : 0 < f) (hne : dd * (1 - f) ≠ 0)
    (hne1 : 1 - f ^ 2 ≠ 0) :
    ep * (2 / (dd * (1 + f)) + 2 / (dd * (1 - f))) = 4 * ep / dd / (1 - f ^ 2) := by
  grind

end StorageCapacitanceOfAPinnedPhotodiode
